import Mathlib

/-!
# Shot noise and conductance of a filament with few channels

A conducting filament between two contacts scatters non-interacting electrons elastically and phase-coherently. Its spin-degenerate eigenchannels have energy-independent transmissions τ between 0 and 1. The Fano factor, which measures the shot noise at zero temperature, is the sum of τ(1 − τ) over all channels divided by the sum of τ.

Two partially transmitting channels have the transmissions a and b. An amount d of transmission is moved from the second to the first, so that they become a + d and b − d.

The conductance of the whole filament in units of 2e²/h is y, and m is the integer part of y. The lowest Fano factor possible at this conductance is (y − m)(m + 1 − y)/y.
-/

open Real

namespace ShotNoiseAndConductanceOfA

/-- Moving an amount d of transmission from the channel with b to the channel with a changes the pair's sum of τ(1 − τ) by −2d(a − b + d). -/
theorem noise_sum_change_of_transmission_transfer (a b d : ℝ) (ha : 0 < a) (hb : 0 < b) (hd : 0 < d) :
    (a + d) * (1 - a - d) + (b - d) * (1 - b + d) - a * (1 - a) - b * (1 - b) = (-2) * d * (a - b + d) := by
  ring

/-- The derivative of the minimum Fano factor (y − m)(m + 1 − y)/y with respect to the conductance y, at fixed m, is m(m + 1)/y² − 1. -/
theorem deriv_minimum_fano_factor_wrt_conductance (y m : ℝ) (hy : 0 < y) (hm : 0 < m) :
    deriv (fun y ↦ (y - m) * (m + 1 - y) / y) y = m * (m + 1) / y ^ 2 - 1 := by
  have hder : HasDerivAt (fun y ↦ (y - m) * (m + 1 - y) / y) _ y :=
    (((hasDerivAt_id' _).sub_const m).fun_mul ((hasDerivAt_id' _).const_sub (m + 1))).fun_div (hasDerivAt_id' _) (by positivity)
  rw [hder.deriv]
  field_simp
  ring

end ShotNoiseAndConductanceOfA
